import Mathlib

/-!
# Quantum corrections to the classical drift term in the Wigner equation

An electron in a parabolic band with effective mass m moves along x in a potential energy V(x). In the equation of motion of its density matrix, V enters through its difference between two points with mean position X and separation Y. The example here is V(x) = x⁵ in dimensionless form.

The second case is a Gaussian barrier V₀ exp(−x²/(2s²)) and a thermal momentum distribution of uniform density, proportional to exp(−p²/(2σ²)) with σ = √(m k_B T). Here u = p/σ is the scaled momentum and z = λ²/(4s²), with λ = ħ/σ. The ratio of the full quantum potential term to the classical drift term, in the limit x → 0 at the barrier top, is taken as (1 + z)^(−3/2) exp(u²z/(2(1 + z))).
-/

open Real

namespace QuantumCorrectionsToTheClassicalDrift

/-- For V(x) = x⁵, the potential difference between the points X + Y/2 and X − Y/2 equals Y V′(X) + Y³ V‴(X)/24 + Y⁵ V⁽⁵⁾(X)/1920. -/
theorem quintic_potential_difference_eq_odd_derivative_terms (X Y : ℝ) :
    (X + Y / 2) ^ 5 - (X - Y / 2) ^ 5 = Y * 5 * X ^ 4 + Y ^ 3 / 24 * 60 * X ^ 2 + Y ^ 5 / 1920 * 120 := by
  ring

/-- For u > 0, the derivative with respect to z of the ratio of the full potential term to the classical drift term at the barrier top is −(3 − u²)/2 at z = 0. -/
theorem deriv_barrier_top_drift_ratio_at_zero (u : ℝ) (hu : 0 < u) (hne : (√(1 + 0)) ^ 3 ≠ 0) :
    deriv (fun z ↦ 1 / (√(1 + z)) ^ 3 * exp (u ^ 2 * z / (2 * (1 + z)))) 0 = (-(3 - u ^ 2)) / 2 := by
  have hder : HasDerivAt (fun z ↦ 1 / (√(1 + z)) ^ 3 * exp (u ^ 2 * z / (2 * (1 + z)))) _ 0 :=
    ((hasDerivAt_const _ 1).fun_div ((((hasDerivAt_id' _).const_add 1).sqrt (by positivity)).fun_pow 3) (by positivity)).fun_mul (((hasDerivAt_id' _).const_mul (u ^ 2)).fun_div (((hasDerivAt_id' _).const_add 1).const_mul 2) (by positivity)).exp
  rw [hder.deriv]
  simp
  ring

end QuantumCorrectionsToTheClassicalDrift
